import Mathlib

/-!
# Diffusing particles above a hot wafer in stagnation flow

Gas flows in axisymmetric stagnation flow onto a hot horizontal wafer; z is the height above the wafer and r the distance from the axis. Near the no-slip surface the radial gas velocity is bb·r·z and the vertical velocity is −bb·z², with a constant bb > 0. Thermophoresis drives suspended particles upward at constant speed VV, and they diffuse with constant diffusion coefficient DD. Particle inertia, gravity and coagulation are omitted. A steady particle density n(z) then obeys DD·n″ = (VV − bb·z²)·n′, where primes denote derivatives with respect to z. The variable tt is the scaled height z/δ, where δ = √(VV/bb) is the height of the dust-free layer for non-diffusing particles. In this variable, the exponent (VV·z − bb·z³/3)/DD of the density gradient n′ is tt − tt³/3 multiplied by VV·δ/DD.
-/

open Real

namespace DiffusingParticlesAboveAHotWafer

/-- The gas flow with radial velocity bb·r·z and vertical velocity −bb·z² has zero divergence in cylindrical coordinates, for r > 0 and z > 0. -/
theorem stagnation_flow_divergence_free (r z bb : ℝ) (hr : 0 < r) (hz : 0 < z) (hbb : 0 < bb) :
    deriv (fun r ↦ r * (bb * r * z)) r / r + deriv (fun z ↦ (-bb) * z ^ 2) z = 0 := by
  have hder1 : HasDerivAt (fun r ↦ r * (bb * r * z)) _ r :=
    (hasDerivAt_id' _).fun_mul (((hasDerivAt_id' _).const_mul bb).mul_const z)
  have hder2 : HasDerivAt (fun z ↦ (-bb) * z ^ 2) _ z :=
    ((hasDerivAt_id' _).fun_pow 2).const_mul (-bb)
  rw [hder1.deriv, hder2.deriv]
  field_simp
  ring

/-- For z > 0, the function exp((VV·z − bb·z³/3)/DD) satisfies the steady equation for the density gradient: DD times its z-derivative equals the drift velocity VV − bb·z² times the function itself. -/
theorem exponential_gradient_solves_steady_drift_diffusion (z bb VV DD : ℝ) (hz : 0 < z) (hbb : 0 < bb) (hVV : 0 < VV) (hDD : 0 < DD) :
    DD * deriv (fun z ↦ exp ((VV * z - bb * z ^ 3 / 3) / DD)) z = (VV - bb * z ^ 2) * exp ((VV * z - bb * z ^ 3 / 3) / DD) := by
  have hder : HasDerivAt (fun z ↦ exp ((VV * z - bb * z ^ 3 / 3) / DD)) _ z :=
    ((((hasDerivAt_id' _).const_mul VV).fun_sub ((((hasDerivAt_id' _).fun_pow 3).const_mul bb).div_const 3)).div_const DD).exp
  rw [hder.deriv]
  field_simp
  ring

/-- For positive scaled height tt, the cubic tt − tt³/3 in the exponent of the density gradient equals 2/3, its value at the layer edge tt = 1, minus (tt − 1)²(tt + 2)/3. -/
theorem scaled_exponent_rewritten_about_layer_edge (tt : ℝ) (htt : 0 < tt) :
    tt - tt ^ 3 / 3 = 2 / 3 - (tt - 1) ^ 2 * (tt + 2) / 3 := by
  ring

end DiffusingParticlesAboveAHotWafer
